import Mathlib

/-!
# Silicon emission and the pressure exponent of dry silicon oxidation

Silicon oxidises in O₂ at pressure P, and its interface emits a fraction nu of the removed silicon into the oxide, of thickness Lx. There this mobile silicon diffuses quasi-steadily with diffusivity D and is oxidised at the rate kap·CO·C per unit volume, where C is its concentration (CI at the interface) and CO = H·P is the uniform O₂ concentration, with Henry constant H. The decay length is lam = √(D/(kap·CO)), and t stands for tanh(Lx/lam). The outer surface takes up silicon with flux s·C, and sig = s·lam/D. Mobile silicon slows the interface reaction linearly, from the rate k·H·P at CI = 0 to zero at CI = Cz. For Lx ≫ lam the rate is k·H·P/(1 + bes), with bes = (nu·k/Cz)·√(H·P/(D·kap)).
-/

open Real

namespace SiliconEmissionAndThePressureExponent

/-- For the hyperbolic concentration profile of mobile silicon in the oxide, the diffusive flux leaving the interface is D·CI/lam times the factor (t + sig)/(1 + sig·t), with t = tanh(Lx/lam). -/
theorem interface_silicon_flux_from_profile (Lx D kap CO CI sig lam : ℝ) (hLx : 0 < Lx) (hD : 0 < D) (hkap : 0 < kap) (hCO : 0 < CO)
    (hCI : 0 < CI) (hsig : 0 < sig) (elam : lam = √(D / (kap * CO))) :
    (-D) * deriv (fun x ↦ CI * (cosh ((Lx - x) / √(D / (kap * CO))) + sig * sinh ((Lx - x) / √(D / (kap * CO)))) / (cosh (Lx / √(D / (kap * CO))) + sig * sinh (Lx / √(D / (kap * CO))))) 0 = D * CI / lam * (tanh (Lx / lam) + sig) / (1 + sig * tanh (Lx / lam)) := by
  subst elam
  have hder : HasDerivAt (fun x ↦ CI * (cosh ((Lx - x) / √(D / (kap * CO))) + sig * sinh ((Lx - x) / √(D / (kap * CO)))) / (cosh (Lx / √(D / (kap * CO))) + sig * sinh (Lx / √(D / (kap * CO))))) _ 0 :=
    (((((hasDerivAt_id' _).const_sub Lx).div_const (√(D / (kap * CO)))).cosh.fun_add ((((hasDerivAt_id' _).const_sub Lx).div_const (√(D / (kap * CO)))).sinh.const_mul sig)).const_mul CI).div_const (cosh (Lx / √(D / (kap * CO))) + sig * sinh (Lx / √(D / (kap * CO))))
  rw [hder.deriv]
  simp only [Real.sinh_eq, Real.cosh_eq, Real.tanh_eq_sinh_div_cosh]
  field_simp
  ring

/-- The derivative of the flux factor (t + sig)/(1 + sig·t) with respect to the surface uptake parameter sig, at fixed t, is (1 − t²)/(1 + sig·t)². -/
theorem deriv_flux_factor_wrt_surface_uptake (sig t : ℝ) (hsig : 0 < sig) (ht : 0 < t) :
    deriv (fun sig ↦ (t + sig) / (1 + sig * t)) sig = (1 - t ^ 2) / (1 + sig * t) ^ 2 := by
  have hder : HasDerivAt (fun sig ↦ (t + sig) / (1 + sig * t)) _ sig :=
    ((hasDerivAt_id' _).const_add t).fun_div (((hasDerivAt_id' _).mul_const t).const_add 1) (by positivity)
  rw [hder.deriv]
  ring

/-- The derivative of the local pressure exponent (2 + bes)/(2(1 + bes)) of the thick-film rate with respect to ln P is −bes/(4(1 + bes)²). -/
theorem deriv_local_exponent_wrt_log_pressure (D kap P k H Cz nu bes : ℝ) (hD : 0 < D) (hkap : 0 < kap) (hP : 0 < P) (hk : 0 < k)
    (hH : 0 < H) (hCz : 0 < Cz) (hnu : 0 < nu)
    (ebes : bes = nu * k / Cz * √(H * P / (D * kap))) :
    P * deriv (fun P ↦ (2 + nu * k / Cz * √(H * P / (D * kap))) / (2 * (1 + nu * k / Cz * √(H * P / (D * kap))))) P = (-bes) / (4 * (1 + bes) ^ 2) := by
  subst ebes
  have hder : HasDerivAt (fun P ↦ (2 + nu * k / Cz * √(H * P / (D * kap))) / (2 * (1 + nu * k / Cz * √(H * P / (D * kap))))) _ P :=
    ((((((hasDerivAt_id' _).const_mul H).div_const (D * kap)).sqrt (by positivity)).const_mul (nu * k / Cz)).const_add 2).fun_div (((((((hasDerivAt_id' _).const_mul H).div_const (D * kap)).sqrt (by positivity)).const_mul (nu * k / Cz)).const_add 1).const_mul 2) (by positivity)
  rw [hder.deriv]
  grind

end SiliconEmissionAndThePressureExponent
